import Mathlib

/-!
# Linearised rate equations and modulation poles of an injection-locked laser

A single-mode laser with linear gain is locked to a master laser. A is its field amplitude (A² the photon number), ph its phase minus the master's, f the injection strength, ah the linewidth enhancement factor, dwv the master's minus the free-running angular frequency. G is the differential gain gd times the carrier number above threshold; yp and yn are the photon and carrier decay rates; Pj is the pump rate minus yn times the threshold carrier number. For the injected facet, ke is the photon decay rate through it, a1 the real mode amplitude, x1 and y1 the incoming wave's in-phase and quadrature amplitudes. In the locked state, cw = (f/A)·cos ph, sw = (f/A)·sin ph, Gm = yn + gd·A², Om = gd·A²·(yp + G). The modulation response has the denominator D(s) = (s + Gm)·((s + cw)² + sw²) + Om·(s + cw − ah·sw); q is minus a real s.
-/

open Real

namespace LinearisedRateEquationsAndModulationPoles

/-- With the coupling coefficient √ke for both the incoming and the emitted wave, the rate of change of the photon number in the mode equals the incoming minus the outgoing photon flux at the facet. -/
theorem facet_photon_balance (a1 x1 y1 ke : ℝ) (ha1 : 0 < a1) (hx1 : 0 < x1) (hy1 : 0 < y1) (hke : 0 < ke) :
    2 * a1 * ((-ke) / 2 * a1 + √ke * x1) = x1 ^ 2 + y1 ^ 2 - (((-x1) + √ke * a1) ^ 2 + y1 ^ 2) := by
  grind

/-- The derivative of dA/dt with respect to the phase ph, divided by A, is −(f/A)·sin ph. -/
theorem amplitude_rate_deriv_phase (A f G ph : ℝ) (hA : 0 < A) (hf : 0 < f) (hG : 0 < G) (hph : 0 < ph) :
    deriv (fun ph ↦ G * A / 2 + f * cos ph) ph / A = (-f) / A * sin ph := by
  have hder : HasDerivAt (fun ph ↦ G * A / 2 + f * cos ph) _ ph :=
    ((hasDerivAt_id' _).cos.const_mul f).const_add (G * A / 2)
  rw [hder.deriv]
  ring

/-- The derivative of the phase's rate of change with respect to the amplitude A, multiplied by A, is (f/A)·sin ph. -/
theorem phase_rate_deriv_amplitude (A f G ph ah dwv : ℝ) (hA : 0 < A) (hf : 0 < f) (hG : 0 < G) (hph : 0 < ph)
    (hah : 0 < ah) (hdwv : 0 < dwv) :
    deriv (fun A ↦ ah * G / 2 - f / A * sin ph - dwv) A * A = f / A * sin ph := by
  have hder : HasDerivAt (fun A ↦ ah * G / 2 - f / A * sin ph - dwv) _ A :=
    ((((hasDerivAt_const _ f).fun_div (hasDerivAt_id' _) (by positivity)).mul_const (sin ph)).const_sub (ah * G / 2)).sub_const dwv
  rw [hder.deriv]
  field_simp
  ring

/-- The derivative of the phase's rate of change with respect to the phase itself is −(f/A)·cos ph. -/
theorem phase_rate_deriv_phase (A f G ph ah dwv : ℝ) (hA : 0 < A) (hf : 0 < f) (hG : 0 < G) (hph : 0 < ph)
    (hah : 0 < ah) (hdwv : 0 < dwv) :
    deriv (fun ph ↦ ah * G / 2 - f / A * sin ph - dwv) ph = (-f) / A * cos ph := by
  have hder : HasDerivAt (fun ph ↦ ah * G / 2 - f / A * sin ph - dwv) _ ph :=
    (((hasDerivAt_id' _).sin.const_mul (f / A)).const_sub (ah * G / 2)).sub_const dwv
  rw [hder.deriv]
  ring

/-- The derivative of dG/dt with respect to the amplitude A, multiplied by A, is −2·gd·A²·(yp + G). -/
theorem gain_rate_deriv_amplitude (A G gd yp yn Pj : ℝ) (hA : 0 < A) (hG : 0 < G) (hgd : 0 < gd) (hyp : 0 < yp)
    (hyn : 0 < yn) (hPj : 0 < Pj) :
    deriv (fun A ↦ gd * Pj - yn * G - gd * (yp + G) * A ^ 2) A * A = (-2) * gd * A ^ 2 * (yp + G) := by
  have hder : HasDerivAt (fun A ↦ gd * Pj - yn * G - gd * (yp + G) * A ^ 2) _ A :=
    (((hasDerivAt_id' _).fun_pow 2).const_mul (gd * (yp + G))).const_sub (gd * Pj - yn * G)
  rw [hder.deriv]
  ring

/-- The derivative of dG/dt with respect to G is −(yn + gd·A²), the negative sum of the carrier decay rate and the differential gain times the photon number. -/
theorem gain_rate_deriv_gain (A G gd yp yn Pj : ℝ) (hA : 0 < A) (hG : 0 < G) (hgd : 0 < gd) (hyp : 0 < yp)
    (hyn : 0 < yn) (hPj : 0 < Pj) :
    deriv (fun G ↦ gd * Pj - yn * G - gd * (yp + G) * A ^ 2) G = -(yn + gd * A ^ 2) := by
  have hder : HasDerivAt (fun G ↦ gd * Pj - yn * G - gd * (yp + G) * A ^ 2) _ G :=
    (((hasDerivAt_id' _).const_mul yn).const_sub (gd * Pj)).fun_sub ((((hasDerivAt_id' _).const_add yp).const_mul gd).mul_const (A ^ 2))
  rw [hder.deriv]
  ring

/-- At s = −q the denominator D equals Om·(cw − q − ah·sw) − (q − Gm)·((cw − q)² + sw²). -/
theorem response_denominator_at_neg_q (ah cw sw Gm Om q : ℝ) (hah : 0 < ah) (hcw : 0 < cw) (hsw : 0 < sw) (hGm : 0 < Gm)
    (hOm : 0 < Om) (hq : 0 < q) :
    ((-q) + Gm) * (((-q) + cw) ^ 2 + sw ^ 2) + Om * ((-q) + cw - ah * sw) = Om * (cw - q - ah * sw) - (q - Gm) * ((cw - q) ^ 2 + sw ^ 2) := by
  ring

/-- Let γ = 2·cw + Gm − q, which is the coefficient of s in the remaining quadratic factor of D when −q is a pole. Then D′(0) − q·γ − γ²/4, the squared angular frequency of the other two poles if they are complex, equals Om + sw² + (Gm − cw)·(q − Gm) + ¾·(q − Gm)². -/
theorem pole_pair_frequency_sq (ah cw sw Gm Om q : ℝ) (hah : 0 < ah) (hcw : 0 < cw) (hsw : 0 < sw) (hGm : 0 < Gm)
    (hOm : 0 < Om) (hq : 0 < q) :
    deriv (fun s ↦ (s + Gm) * ((s + cw) ^ 2 + sw ^ 2) + Om * (s + cw - ah * sw)) 0 - q * (2 * cw + Gm - q) - (2 * cw + Gm - q) ^ 2 / 4 = Om + sw ^ 2 + (Gm - cw) * (q - Gm) + 3 / 4 * (q - Gm) ^ 2 := by
  have hder : HasDerivAt (fun s ↦ (s + Gm) * ((s + cw) ^ 2 + sw ^ 2) + Om * (s + cw - ah * sw)) _ 0 :=
    (((hasDerivAt_id' _).add_const Gm).fun_mul ((((hasDerivAt_id' _).add_const cw).fun_pow 2).add_const (sw ^ 2))).fun_add ((((hasDerivAt_id' _).add_const cw).sub_const (ah * sw)).const_mul Om)
  rw [hder.deriv]
  ring

end LinearisedRateEquationsAndModulationPoles
